import Mathlib

/-!
# Linear-parabolic oxide growth on two silicon faces

A planar oxide grows on silicon from zero thickness. The oxidant crosses it by steady-state diffusion with diffusivity dif and reacts at the interface in first order with rate constant kk. Its concentration is held at Cs at the outer surface and is Cint at the interface. The oxide thickness is z, and a unit volume of oxide takes up Nn oxidant molecules.

The linear-parabolic law x² + a·x = b·t, with time t and constants a = 2·dif/kk and b = 2·dif·Cs/Nn, gives the thickness xsym = (√(a² + 4bt) − a)/2. The dimensionless quantity usym is a/√(a² + 4bt).

Two crystal faces differ only in their rate constants, so they share b and have values a1 and a2 of a. For them, sq1 = √(a1² + 4bt) and sq2 = √(a2² + 4bt). All parameters, thicknesses and times are positive.
-/

open Real

namespace LinearParabolicOxideGrowthOnTwo

/-- With the interface concentration Cint = Cs·dif/(dif + kk·z), the diffusive flux through the oxide equals the reaction flux at the interface. -/
theorem interface_concentration_balances_fluxes (dif kk Cs z Cint : ℝ) (hdif : 0 < dif) (hkk : 0 < kk) (hCs : 0 < Cs) (hz : 0 < z)
    (eCint : Cint = Cs * dif / (dif + kk * z)) :
    dif * (Cs - Cint) / z = kk * Cint := by
  subst eCint
  field_simp
  ring

/-- With this interface concentration, the reaction flux kk·Cint equals the surface concentration Cs divided by the sum of the reaction resistance 1/kk and the diffusion resistance z/dif. -/
theorem flux_through_series_resistances (dif kk Cs z Cint : ℝ) (hdif : 0 < dif) (hkk : 0 < kk) (hCs : 0 < Cs) (hz : 0 < z)
    (eCint : Cint = Cs * dif / (dif + kk * z)) :
    kk * Cint = Cs / (1 / kk + z / dif) := by
  subst eCint
  field_simp

/-- With the same interface concentration, the growth rate kk·Cint/Nn equals 2·dif·Cs/Nn divided by 2·dif/kk + 2z, which is the form b/(a + 2z). -/
theorem growth_rate_has_linear_parabolic_form (dif kk Cs Nn z Cint : ℝ) (hdif : 0 < dif) (hkk : 0 < kk) (hCs : 0 < Cs) (hNn : 0 < Nn)
    (hz : 0 < z) (eCint : Cint = Cs * dif / (dif + kk * z)) :
    kk * Cint / Nn = 2 * dif * Cs / Nn / (2 * dif / kk + 2 * z) := by
  subst eCint
  field_simp

/-- The thickness xsym = (√(a² + 4bt) − a)/2 has the time derivative b/(a + 2·xsym). -/
theorem thickness_satisfies_growth_equation (a b t xsym : ℝ) (ha : 0 < a) (hb : 0 < b) (ht : 0 < t) (hne : a + 2 * xsym ≠ 0)
    (exsym : xsym = (√(a ^ 2 + 4 * b * t) - a) / 2) :
    deriv (fun t ↦ (√(a ^ 2 + 4 * b * t) - a) / 2) t = b / (a + 2 * xsym) := by
  subst exsym
  have hder : HasDerivAt (fun t ↦ (√(a ^ 2 + 4 * b * t) - a) / 2) _ t :=
    (((((hasDerivAt_id' _).const_mul (4 * b)).const_add (a ^ 2)).sqrt (by positivity)).sub_const a).div_const 2
  rw [hder.deriv]
  ring

/-- At fixed b and t, the derivative of the oxide thickness with respect to a is −(1 − usym)/2. -/
theorem thickness_derivative_with_respect_to_a (a b t usym : ℝ) (ha : 0 < a) (hb : 0 < b) (ht : 0 < t)
    (eusym : usym = a / √(a ^ 2 + 4 * b * t)) :
    deriv (fun a ↦ (√(a ^ 2 + 4 * b * t) - a) / 2) a = (-(1 - usym)) / 2 := by
  subst eusym
  have hder : HasDerivAt (fun a ↦ (√(a ^ 2 + 4 * b * t) - a) / 2) _ a :=
    (((((hasDerivAt_id' _).fun_pow 2).add_const (4 * b * t)).sqrt (by positivity)).fun_sub (hasDerivAt_id' _)).div_const 2
  rw [hder.deriv]
  ring

/-- At fixed a and b, t times the time derivative of usym = a/√(a² + 4bt) equals −usym·(1 − usym²)/2. -/
theorem u_derivative_with_respect_to_log_time (a b t usym : ℝ) (ha : 0 < a) (hb : 0 < b) (ht : 0 < t)
    (eusym : usym = a / √(a ^ 2 + 4 * b * t)) :
    t * deriv (fun t ↦ a / √(a ^ 2 + 4 * b * t)) t = (-usym) * (1 - usym ^ 2) / 2 := by
  subst eusym
  have hder : HasDerivAt (fun t ↦ a / √(a ^ 2 + 4 * b * t)) _ t :=
    (hasDerivAt_const _ a).fun_div ((((hasDerivAt_id' _).const_mul (4 * b)).const_add (a ^ 2)).sqrt (by positivity)) (by positivity)
  rw [hder.deriv]
  field_simp
  rw [Real.sq_sqrt (by positivity)]
  ring

/-- For the oxide thickness on face 1 minus that on face 2, t times the time derivative equals b·t·(1/sq1 − 1/sq2). -/
theorem thickness_difference_derivative_with_respect_to_log_time (a1 a2 b t sq1 sq2 : ℝ) (ha1 : 0 < a1) (ha2 : 0 < a2) (hb : 0 < b) (ht : 0 < t)
    (esq1 : sq1 = √(a1 ^ 2 + 4 * b * t)) (esq2 : sq2 = √(a2 ^ 2 + 4 * b * t)) :
    t * deriv (fun t ↦ (√(a1 ^ 2 + 4 * b * t) - a1) / 2 - (√(a2 ^ 2 + 4 * b * t) - a2) / 2) t = b * t * (1 / sq1 - 1 / sq2) := by
  subst esq2 esq1
  have hder : HasDerivAt (fun t ↦ (√(a1 ^ 2 + 4 * b * t) - a1) / 2 - (√(a2 ^ 2 + 4 * b * t) - a2) / 2) _ t :=
    ((((((hasDerivAt_id' _).const_mul (4 * b)).const_add (a1 ^ 2)).sqrt (by positivity)).sub_const a1).div_const 2).fun_sub ((((((hasDerivAt_id' _).const_mul (4 * b)).const_add (a2 ^ 2)).sqrt (by positivity)).sub_const a2).div_const 2)
  rw [hder.deriv]
  ring

end LinearParabolicOxideGrowthOnTwo
